import Mathlib

/-!
# Random telegraph noise failures that escape an SRAM test

An SRAM cell fails whenever its single trap is filled. The trap switches between empty and filled as a two-state Markov process. An escape means passing a continuous test, begun with stationary occupancy, and then failing in use.

Under test conditions, tc is the mean capture time (mean empty interval), te the mean emission time (mean filled interval), t the time, and q0 the probability of an empty trap at t = 0. Bb is the duration of use, and x the reciprocal of the mean capture time in use. Aa is the effective test length: the test duration times the factor by which heating speeds up capture. The escape probability is tc/(tc + te) times f(x) = exp(−Aa·x) − exp(−(Aa + Bb)·x). All variables are assumed positive.
-/

open Real

namespace RandomTelegraphNoiseFailuresThatEscape

/-- The stationary probability of an empty trap, written as the emission rate 1/te divided by the sum of the rates 1/tc + 1/te, equals tc/(tc + te). -/
theorem stationary_empty_probability_from_rates (tc te : ℝ) (htc : 0 < tc) (hte : 0 < te) :
    1 / te / (1 / tc + 1 / te) = tc / (tc + te) := by
  field_simp
  ring

/-- With qs = tc/(tc + te), the function q(t) = qs + (q0 − qs)·exp(−(1/tc + 1/te)·t) satisfies the rate equation for the probability of an empty trap, dq/dt = −q/tc + (1 − q)/te. -/
theorem exponential_relaxation_solves_occupancy_rate_equation (t tc te q0 : ℝ) (ht : 0 < t) (htc : 0 < tc) (hte : 0 < te) (hq0 : 0 < q0) :
    deriv (fun t ↦ tc / (tc + te) + (q0 - tc / (tc + te)) * exp ((-(1 / tc + 1 / te)) * t)) t = (-(tc / (tc + te) + (q0 - tc / (tc + te)) * exp ((-(1 / tc + 1 / te)) * t))) / tc + (1 - tc / (tc + te) - (q0 - tc / (tc + te)) * exp ((-(1 / tc + 1 / te)) * t)) / te := by
  have hder : HasDerivAt (fun t ↦ tc / (tc + te) + (q0 - tc / (tc + te)) * exp ((-(1 / tc + 1 / te)) * t)) _ t :=
    (((hasDerivAt_id' _).const_mul (-(1 / tc + 1 / te))).exp.const_mul (q0 - tc / (tc + te))).const_add (tc / (tc + te))
  rw [hder.deriv]
  field_simp
  ring

/-- The function S(t) = exp(−t/tc) satisfies dS/dt = −S/tc, the equation for the probability that an initially empty trap makes no capture up to time t. -/
theorem exponential_solves_no_capture_equation (t tc : ℝ) (ht : 0 < t) (htc : 0 < tc) :
    deriv (fun t ↦ exp ((-t) / tc)) t = (-exp ((-t) / tc)) / tc := by
  have hder : HasDerivAt (fun t ↦ exp ((-t) / tc)) _ t :=
    ((hasDerivAt_id' _).fun_neg.div_const tc).exp
  rw [hder.deriv]
  ring

/-- The factor f(x) = exp(−Aa·x) − exp(−(Aa + Bb)·x) of the escape probability has the derivative −Aa·exp(−Aa·x) + (Aa + Bb)·exp(−(Aa + Bb)·x) with respect to x, the capture rate in use. -/
theorem derivative_of_escape_factor_in_capture_rate (Aa Bb x : ℝ) (hAa : 0 < Aa) (hBb : 0 < Bb) (hx : 0 < x) :
    deriv (fun x ↦ exp ((-Aa) * x) - exp ((-(Aa + Bb)) * x)) x = (-Aa) * exp ((-Aa) * x) + (Aa + Bb) * exp ((-(Aa + Bb)) * x) := by
  have hder : HasDerivAt (fun x ↦ exp ((-Aa) * x) - exp ((-(Aa + Bb)) * x)) _ x :=
    ((hasDerivAt_id' _).const_mul (-Aa)).exp.fun_sub ((hasDerivAt_id' _).const_mul (-(Aa + Bb))).exp
  rw [hder.deriv]
  ring

end RandomTelegraphNoiseFailuresThatEscape
